import Mathlib

/-!
# Identities for a harmonic function outside a sphere and two source-free magnetic fields

Outside a sphere of radius s, with r the distance from its centre, the harmonic function 1 − s/r vanishes on the surface, as does 0, so the Dirichlet problem there lacks uniqueness.

A static magnetic field B in a source-free region must have zero divergence and curl. Two model fields in Cartesian coordinates x, y, z illustrate minima of B². The first is

B = (b·x − bt·x·z, −b·y − bt·y·z, B0 + bt·z² − bt·(x² + y²)/2),

with positive constants: B0 is B_z at the origin, b is ∂B_x/∂x there, and bt is the coefficient of z² in B_z. The second, used to levitate a diamagnetic grain, is the linear field B = G·(−x/2, −y/2, z), with G = ∂B_z/∂z; the theorems use B/G. SQ is the sum of the squares of the three diagonal derivatives of B/G, whose off-diagonal derivatives vanish.
-/

open Real

namespace IdentitiesForAHarmonicFunctionOutside

/-- For positive r and s, r² times the radial derivative of 1 − s/r equals the sphere's radius s, independently of r. -/
theorem exterior_solution_r_sq_mul_radial_derivative (r s : ℝ) (hr : 0 < r) (hs : 0 < s) :
    r ^ 2 * deriv (fun r ↦ 1 - s / r) r = s := by
  have hder : HasDerivAt (fun r ↦ 1 - s / r) _ r :=
    ((hasDerivAt_const _ s).fun_div (hasDerivAt_id' _) (by positivity)).const_sub 1
  rw [hder.deriv]
  field_simp
  ring

/-- The first model field has zero divergence: ∂B_x/∂x + ∂B_y/∂y = −∂B_z/∂z. -/
theorem first_field_divergence_free (x y z b B0 bt : ℝ) (hb : 0 < b) (hB0 : 0 < B0) (hbt : 0 < bt) :
    deriv (fun x ↦ b * x - bt * x * z) x + deriv (fun y ↦ (-b) * y - bt * y * z) y = -deriv (fun z ↦ B0 + bt * z ^ 2 - bt * (x ^ 2 + y ^ 2) / 2) z := by
  have hder1 : HasDerivAt (fun x ↦ b * x - bt * x * z) _ x :=
    ((hasDerivAt_id' _).const_mul b).fun_sub (((hasDerivAt_id' _).const_mul bt).mul_const z)
  have hder2 : HasDerivAt (fun y ↦ (-b) * y - bt * y * z) _ y :=
    ((hasDerivAt_id' _).const_mul (-b)).fun_sub (((hasDerivAt_id' _).const_mul bt).mul_const z)
  have hder3 : HasDerivAt (fun z ↦ B0 + bt * z ^ 2 - bt * (x ^ 2 + y ^ 2) / 2) _ z :=
    ((((hasDerivAt_id' _).fun_pow 2).const_mul bt).const_add B0).sub_const (bt * (x ^ 2 + y ^ 2) / 2)
  rw [hder1.deriv, hder2.deriv, hder3.deriv]
  ring

/-- The y component of the curl of the first model field vanishes: ∂B_x/∂z = ∂B_z/∂x. -/
theorem first_field_curl_y_vanishes (x y z b B0 bt : ℝ) (hb : 0 < b) (hB0 : 0 < B0) (hbt : 0 < bt) :
    deriv (fun z ↦ b * x - bt * x * z) z = deriv (fun x ↦ B0 + bt * z ^ 2 - bt * (x ^ 2 + y ^ 2) / 2) x := by
  have hder1 : HasDerivAt (fun z ↦ b * x - bt * x * z) _ z :=
    ((hasDerivAt_id' _).const_mul (bt * x)).const_sub (b * x)
  have hder2 : HasDerivAt (fun x ↦ B0 + bt * z ^ 2 - bt * (x ^ 2 + y ^ 2) / 2) _ x :=
    (((((hasDerivAt_id' _).fun_pow 2).add_const (y ^ 2)).const_mul bt).div_const 2).const_sub (B0 + bt * z ^ 2)
  rw [hder1.deriv, hder2.deriv]
  ring

/-- The x component of the curl of the first model field vanishes: ∂B_y/∂z = ∂B_z/∂y. -/
theorem first_field_curl_x_vanishes (x y z b B0 bt : ℝ) (hb : 0 < b) (hB0 : 0 < B0) (hbt : 0 < bt) :
    deriv (fun z ↦ (-b) * y - bt * y * z) z = deriv (fun y ↦ B0 + bt * z ^ 2 - bt * (x ^ 2 + y ^ 2) / 2) y := by
  have hder1 : HasDerivAt (fun z ↦ (-b) * y - bt * y * z) _ z :=
    ((hasDerivAt_id' _).const_mul (bt * y)).const_sub ((-b) * y)
  have hder2 : HasDerivAt (fun y ↦ B0 + bt * z ^ 2 - bt * (x ^ 2 + y ^ 2) / 2) _ y :=
    (((((hasDerivAt_id' _).fun_pow 2).const_add (x ^ 2)).const_mul bt).div_const 2).const_sub (B0 + bt * z ^ 2)
  rw [hder1.deriv, hder2.deriv]
  ring

/-- The linear field B/G = (−x/2, −y/2, z) has zero divergence. -/
theorem linear_field_divergence_free (x y z : ℝ) :
    deriv (fun x ↦ (-x) / 2) x + deriv (fun y ↦ (-y) / 2) y = -deriv (fun z ↦ z) z := by
  have hder1 : HasDerivAt (fun x ↦ (-x) / 2) _ x :=
    (hasDerivAt_id' _).fun_neg.div_const 2
  have hder2 : HasDerivAt (fun y ↦ (-y) / 2) _ y :=
    (hasDerivAt_id' _).fun_neg.div_const 2
  have hder3 : HasDerivAt (fun z ↦ z) _ z :=
    hasDerivAt_id' _
  rw [hder1.deriv, hder2.deriv, hder3.deriv]
  ring

/-- For the linear field B/G = (−x/2, −y/2, z), the squares of the derivatives of each component along its own axis add up to SQ = 3/2. -/
theorem linear_field_sum_of_squared_diagonal_derivatives (x y z SQ : ℝ)
    (eSQ : SQ = (deriv (fun x ↦ (-x) / 2) x) ^ 2 + (deriv (fun y ↦ (-y) / 2) y) ^ 2 + (deriv (fun z ↦ z) z) ^ 2) :
    SQ = 3 / 2 := by
  subst eSQ
  have hder1 : HasDerivAt (fun x ↦ (-x) / 2) _ x :=
    (hasDerivAt_id' _).fun_neg.div_const 2
  have hder2 : HasDerivAt (fun y ↦ (-y) / 2) _ y :=
    (hasDerivAt_id' _).fun_neg.div_const 2
  have hder3 : HasDerivAt (fun z ↦ z) _ z :=
    hasDerivAt_id' _
  rw [hder1.deriv, hder2.deriv, hder3.deriv]
  ring

end IdentitiesForAHarmonicFunctionOutside
